import Mathlib

/-!
# Amplitudes of the two decay modes in a two-state model of hydrogen loss with trapping

Hydrogen leaving a nitrided oxide during an anneal is modelled by a mobile and a trapped state. Mobile hydrogen leaks out with rate constant aa; capture and release are first order, with release rate constant rr. RR is the ratio of capture to release rate constants, equal to the initial ratio of trapped to mobile hydrogen. Gm = rr(1 + RR) is the exchange rate and gg = aa/(1 + RR) the reduced leak rate.

The retained fraction is f(t) = AA·exp(−lm·t) + BB·exp(−lp·t). Its slow and fast decay rates are lm = (aa + Gm − dd)/2 and lp = (aa + Gm + dd)/2, with difference dd = √((aa + Gm)² − 4·gg·Gm). The amplitudes are AA = (lp − gg)/dd and BB = (gg − lm)/dd. The theorems take these formulas as premises, with aa, rr, RR positive and dd nonzero.
-/

open Real

namespace AmplitudesOfTheTwoDecayModes

/-- The amplitudes AA and BB of the slow and fast exponentials in the retained fraction add up to 1. -/
theorem decay_amplitudes_sum_to_one (aa rr RR Gm gg dd lp AA lm BB : ℝ) (haa : 0 < aa) (hrr : 0 < rr) (hRR : 0 < RR)
    (hne : dd ≠ 0) (eGm : Gm = rr * (1 + RR)) (egg : gg = aa / (1 + RR))
    (edd : dd = √((aa + Gm) ^ 2 - 4 * gg * Gm)) (elp : lp = (aa + Gm + dd) / 2)
    (eAA : AA = (lp - gg) / dd) (elm : lm = (aa + Gm - dd) / 2) (eBB : BB = (gg - lm) / dd) :
    AA + BB = 1 := by
  subst eBB elm eAA elp edd egg eGm
  grind

/-- The slow and fast decay rates lm and lp, weighted by their amplitudes AA and BB, add up to the reduced leak rate gg = aa/(1 + RR). -/
theorem amplitude_weighted_decay_rate_eq_reduced_leak_rate (aa rr RR Gm gg dd lp AA lm BB : ℝ) (haa : 0 < aa) (hrr : 0 < rr) (hRR : 0 < RR)
    (hne : dd ≠ 0) (eGm : Gm = rr * (1 + RR)) (egg : gg = aa / (1 + RR))
    (edd : dd = √((aa + Gm) ^ 2 - 4 * gg * Gm)) (elp : lp = (aa + Gm + dd) / 2)
    (eAA : AA = (lp - gg) / dd) (elm : lm = (aa + Gm - dd) / 2) (eBB : BB = (gg - lm) / dd) :
    AA * lm + BB * lp = gg := by
  subst eBB elm eAA elp edd egg eGm
  grind

end AmplitudesOfTheTwoDecayModes
